import Mathlib

/-!
# Excess entropy, enthalpy and heat capacity of a regular solution with an exponential interaction parameter

A binary liquid is modelled as a regular solution at constant pressure. Its molar excess Gibbs energy is G^E = x(1 − x)L, where x is the mole fraction of one component and 1 − x that of the other. The interaction parameter L depends on the absolute temperature T as L = hs·exp(−T/tau). Here hs is the prefactor, a molar energy taken as positive, and tau is a positive constant with the dimension of temperature. The molar excess entropy is S^E = −∂G^E/∂T, the excess enthalpy is H^E = G^E + T·S^E, and the excess heat capacity is C_p^E = T·∂S^E/∂T. All derivatives are with respect to T at fixed x.
-/

open Real

namespace ExcessEntropyEnthalpyAndHeatCapacity

/-- The negative temperature derivative of the excess Gibbs energy x(1 − x)·hs·exp(−T/tau) is the excess entropy x(1 − x)·(hs/tau)·exp(−T/tau). -/
theorem excess_entropy_from_excess_gibbs_energy (x T hs tau : ℝ) (hx : 0 < x) (hT : 0 < T) (hhs : 0 < hs) (htau : 0 < tau) :
    -deriv (fun T ↦ x * (1 - x) * hs * exp ((-T) / tau)) T = x * (1 - x) * (hs / tau) * exp ((-T) / tau) := by
  have hder : HasDerivAt (fun T ↦ x * (1 - x) * hs * exp ((-T) / tau)) _ T :=
    ((hasDerivAt_id' _).fun_neg.div_const tau).exp.const_mul (x * (1 - x) * hs)
  rw [hder.deriv]
  ring

/-- The excess enthalpy, computed as G^E − T·∂G^E/∂T, equals x(1 − x)·hs·(1 + T/tau)·exp(−T/tau). -/
theorem excess_enthalpy_from_excess_gibbs_energy (x T hs tau : ℝ) (hx : 0 < x) (hT : 0 < T) (hhs : 0 < hs) (htau : 0 < tau) :
    x * (1 - x) * hs * exp ((-T) / tau) - T * deriv (fun T ↦ x * (1 - x) * hs * exp ((-T) / tau)) T = x * (1 - x) * hs * (1 + T / tau) * exp ((-T) / tau) := by
  have hder : HasDerivAt (fun T ↦ x * (1 - x) * hs * exp ((-T) / tau)) _ T :=
    ((hasDerivAt_id' _).fun_neg.div_const tau).exp.const_mul (x * (1 - x) * hs)
  rw [hder.deriv]
  ring

/-- The excess heat capacity, computed as T times the temperature derivative of the excess entropy x(1 − x)·(hs/tau)·exp(−T/tau), equals −x(1 − x)·(hs·T/tau²)·exp(−T/tau). -/
theorem excess_heat_capacity_from_excess_entropy (x T hs tau : ℝ) (hx : 0 < x) (hT : 0 < T) (hhs : 0 < hs) (htau : 0 < tau) :
    T * deriv (fun T ↦ x * (1 - x) * (hs / tau) * exp ((-T) / tau)) T = (-x) * (1 - x) * (hs * T / tau ^ 2) * exp ((-T) / tau) := by
  have hder : HasDerivAt (fun T ↦ x * (1 - x) * (hs / tau) * exp ((-T) / tau)) _ T :=
    ((hasDerivAt_id' _).fun_neg.div_const tau).exp.const_mul (x * (1 - x) * (hs / tau))
  rw [hder.deriv]
  ring

end ExcessEntropyEnthalpyAndHeatCapacity
